import Mathlib

/-!
# Strain relaxation in a Landau free energy for the cubic–tetragonal transition

A crystal passes from cubic to tetragonal through an oxygen displacement sd coupled to a strain se. The free energy per formula unit is taken to be
Ffull = sA·sd²/2 + sB·sd⁴/4 + sC·sd⁶/6 + sg·se·sd² + sK·se²/2,
with sC > 0, coupling sg and elastic stiffness sK > 0 (also written q). The relaxed strain is erel = −sg·sd²/sK. The effective free energy is Feff = sA·sd²/2 + sBe·sd⁴/4 + sC·sd⁶/6, with sBe = sB − 2sg²/sK. Fwr is the same polynomial with the wrong coefficient sBw = sB − sg²/sK, which drops the factor two.

In the first-order case, p = −sBe > 0, u = sd², and Gs is Feff written in u. Then sAt = 3p²/(16sC) is the value of sA at the transition, and sut = 3p/(4sC) is the square of the displacement jump.
-/

open Real

namespace StrainRelaxationInALandauFree

/-- At fixed displacement, the derivative of the free energy with respect to the strain is the stiffness sK times the strain's deviation from its relaxed value, se − erel. -/
theorem strain_derivative_eq_stiffness_mul_excess_strain (sd se sA sB sg sC sK erel : ℝ) (hsC : 0 < sC) (hsK : 0 < sK)
    (eerel : erel = (-sg) * sd ^ 2 / sK) :
    deriv (fun se ↦ sA * sd ^ 2 / 2 + sB * sd ^ 4 / 4 + sC * sd ^ 6 / 6 + sg * se * sd ^ 2 + sK * se ^ 2 / 2) se = sK * (se - erel) := by
  subst eerel
  have hder : HasDerivAt (fun se ↦ sA * sd ^ 2 / 2 + sB * sd ^ 4 / 4 + sC * sd ^ 6 / 6 + sg * se * sd ^ 2 + sK * se ^ 2 / 2) _ se :=
    ((((hasDerivAt_id' _).const_mul sg).mul_const (sd ^ 2)).const_add (sA * sd ^ 2 / 2 + sB * sd ^ 4 / 4 + sC * sd ^ 6 / 6)).fun_add ((((hasDerivAt_id' _).fun_pow 2).const_mul sK).div_const 2)
  rw [hder.deriv]
  field_simp
  ring

/-- The polynomial with the wrong quartic coefficient, minus the full free energy at the relaxed strain, equals sg²·sd⁴/(4sK). -/
theorem wrong_polynomial_excess_over_relaxed_free_energy (sd sA sB sg sC sK sBw Fwr erel : ℝ) (hsC : 0 < sC) (hsK : 0 < sK)
    (esBw : sBw = sB - sg ^ 2 / sK)
    (eFwr : Fwr = sA * sd ^ 2 / 2 + sBw * sd ^ 4 / 4 + sC * sd ^ 6 / 6)
    (eerel : erel = (-sg) * sd ^ 2 / sK) :
    Fwr - (sA * sd ^ 2 / 2 + sB * sd ^ 4 / 4 + sC * sd ^ 6 / 6 + sg * erel * sd ^ 2 + sK * erel ^ 2 / 2) = sg ^ 2 * sd ^ 4 / (4 * sK) := by
  subst eerel eFwr esBw
  field_simp
  ring

/-- The full free energy is the effective free energy, with quartic coefficient sB − 2sg²/sK, plus the square term sK·(se + sg·sd²/sK)²/2. -/
theorem free_energy_eq_effective_plus_strain_square (sd se sA sB sg sC sK sBe Feff Ffull : ℝ) (hsC : 0 < sC) (hsK : 0 < sK)
    (esBe : sBe = sB - 2 * sg ^ 2 / sK)
    (eFeff : Feff = sA * sd ^ 2 / 2 + sBe * sd ^ 4 / 4 + sC * sd ^ 6 / 6)
    (eFfull : Ffull = sA * sd ^ 2 / 2 + sB * sd ^ 4 / 4 + sC * sd ^ 6 / 6 + sg * se * sd ^ 2 + sK * se ^ 2 / 2) :
    Ffull = Feff + sK * (se + sg * sd ^ 2 / sK) ^ 2 / 2 := by
  subst eFfull eFeff esBe
  field_simp
  ring

/-- For a negative effective quartic coefficient −p, the effective free energy at squared displacement u > 0 equals (sA − sAt)·u/2 + sC·u·(u − sut)²/6. -/
theorem first_order_free_energy_eq_linear_plus_square_term (sA sC p u Gs sAt sut : ℝ) (hsC : 0 < sC) (hp : 0 < p) (hu : 0 < u)
    (eGs : Gs = sA * u / 2 - p * u ^ 2 / 4 + sC * u ^ 3 / 6)
    (esAt : sAt = 3 * p ^ 2 / (16 * sC)) (esut : sut = 3 * p / (4 * sC)) :
    Gs = (sA - sAt) * u / 2 + sC * u * (u - sut) ^ 2 / 6 := by
  subst esut esAt eGs
  field_simp
  ring

/-- The effective free energy for stiffness 2q equals the polynomial with the wrong quartic coefficient for stiffness q. -/
theorem effective_energy_at_doubled_stiffness_eq_wrong_polynomial (sd sA sB sg sC q : ℝ) (hsC : 0 < sC) (hq : 0 < q) :
    sA * sd ^ 2 / 2 + (sB - 2 * sg ^ 2 / (2 * q)) * sd ^ 4 / 4 + sC * sd ^ 6 / 6 = sA * sd ^ 2 / 2 + (sB - sg ^ 2 / q) * sd ^ 4 / 4 + sC * sd ^ 6 / 6 := by
  ring

end StrainRelaxationInALandauFree
